import Mathlib

/-!
# Pair energies, tetrahedron energies and ordering gains in bcc lithium alloys

Li (spin σ=+1) and a partner M (σ=−1) fill a rigid bcc lattice. VL, VM and VX are the energies of Li–Li, M–M and Li–M pairs in one neighbour shell, written as v+h(σ+σ′)+Jσσ′ with v=(VL+VM+2VX)/4, h=(VL−VM)/4 and J=(VL+VM−2VX)/4. J1 and J2 are the values of J for first and second neighbours; terms fixed by composition are dropped. The energy per site is then the average over tetrahedra of ε=J1(σA+σB)(σC+σD)+(3/2)J2(σAσB+σCσD), where the corner pairs AB and CD are second neighbours. Li₂M₂ tetrahedra are of B2 type if second neighbours are alike, of B32 type if they are unlike. Reference lines are straight lines of energy against the mean corner spin. The ordering gain of a structure (B2, B32 or D0₃) is the energy per site of the separated pure phases minus that of the structure, at equal composition.
-/

open Real

namespace PairEnergiesTetrahedronEnergiesAndOrdering

/-- For two Li atoms, both spins +1, the spin form v + 2h + J equals the Li–Li pair energy. -/
theorem spin_form_gives_li_li_pair_energy (VL VM VX : ℝ) :
    (VL + VM + 2 * VX) / 4 + 2 * (VL - VM) / 4 + (VL + VM - 2 * VX) / 4 = VL := by
  ring

/-- For two M atoms, both spins −1, the spin form v − 2h + J equals the M–M pair energy. -/
theorem spin_form_gives_m_m_pair_energy (VL VM VX : ℝ) :
    (VL + VM + 2 * VX) / 4 - 2 * (VL - VM) / 4 + (VL + VM - 2 * VX) / 4 = VM := by
  ring

/-- For an unlike pair, with opposite spins, the spin form v − J equals the Li–M pair energy. -/
theorem spin_form_gives_li_m_pair_energy (VL VM VX : ℝ) :
    (VL + VM + 2 * VX) / 4 - (VL + VM - 2 * VX) / 4 = VX := by
  ring

/-- The energy of a B2-type tetrahedron minus the value, at mean spin 0, of the line through Li₄ and Li₃M is 6·J2. -/
theorem b2_type_energy_relative_to_li4_li3m_line (J1 J2 : ℝ) :
    (-4) * J1 + 3 * J2 - (8 * J1 + 6 * J2) * (0 - 1 / 2) = 6 * J2 := by
  ring

/-- The energy of a B32-type tetrahedron minus the value, at mean spin 0, of the line through Li₄ and Li₃M is 4·J1. -/
theorem b32_type_energy_relative_to_li4_li3m_line (J1 J2 : ℝ) :
    (-3) * J2 - (8 * J1 + 6 * J2) * (0 - 1 / 2) = 4 * J1 := by
  ring

/-- The energy of an M₄ tetrahedron minus the value, at mean spin −1, of the line through Li₄ and Li₃M is 16·J1 + 12·J2. -/
theorem m4_energy_relative_to_li4_li3m_line (J1 J2 : ℝ) :
    4 * J1 + 3 * J2 - (8 * J1 + 6 * J2) * ((-1) - 1 / 2) = 16 * J1 + 12 * J2 := by
  ring

/-- The energy of a Li₃M tetrahedron, which is zero, minus the value at mean spin 1/2 of the line through Li₄ and the B2 type is −3·J2. -/
theorem li3m_energy_relative_to_li4_b2_line (J1 J2 : ℝ) :
    0 - ((-4) * J1 + 3 * J2 + 8 * J1 / 2) = (-3) * J2 := by
  ring

/-- The energy of a B32-type tetrahedron minus that of a B2-type tetrahedron is 4·J1 − 6·J2. -/
theorem b32_type_energy_relative_to_b2_type (J1 J2 : ℝ) :
    (-3) * J2 - ((-4) * J1 + 3 * J2) = 4 * J1 - 6 * J2 := by
  ring

/-- The energy of a LiM₃ tetrahedron, which is zero, minus the value at mean spin −1/2 of the line through Li₄ and the B2 type is 8·J1 − 3·J2. -/
theorem lim3_energy_relative_to_li4_b2_line (J1 J2 : ℝ) :
    0 - ((-4) * J1 + 3 * J2 - 8 * J1 / 2) = 8 * J1 - 3 * J2 := by
  ring

/-- The energy of an M₄ tetrahedron minus the value, at mean spin −1, of the line through Li₄ and the B2 type is 16·J1. -/
theorem m4_energy_relative_to_li4_b2_line (J1 J2 : ℝ) :
    4 * J1 + 3 * J2 - ((-4) * J1 + 3 * J2 - 8 * J1) = 16 * J1 := by
  ring

/-- The ordering gain of B2, 8·J1, plus twice that of B32, 4·J1 + 6·J2, divided by four, equals the ordering gain of D0₃, 4·J1 + 3·J2. -/
theorem d03_gain_from_b2_and_b32_gains (J1 J2 : ℝ) :
    (8 * J1 + 2 * (4 * J1 + 6 * J2)) / 4 = 4 * J1 + 3 * J2 := by
  ring

/-- Twice the ordering gain of B32, 4·J1 + 6·J2, minus that of B2, 8·J1, divided by twelve, equals the second-neighbour coupling J2. -/
theorem second_neighbour_coupling_from_ordering_gains (J1 J2 : ℝ) :
    (2 * (4 * J1 + 6 * J2) - 8 * J1) / 12 = J2 := by
  ring

end PairEnergiesTetrahedronEnergiesAndOrdering
